import Mathlib

/-!
# Algebraic steps in bounding the Lieb functional of a modulated electron gas

Electrons in a periodic cube of side L have their uniform density n modulated to n(1 + a sin(kk·x)), with amplitude 0 < a < 1. Here x is the coordinate along the modulation in units of L/(2π), and kk is the wave number in units of 2π/L, that is, the number of periods per cell.

The Lieb functional F is the infimum of kinetic plus interaction energy at given density. A coordinate change relating the two densities shows that the change in F differs from the von Weizsäcker energy T_W by at most (2a + a²)B, where B bounds F of the uniform gas from above. Also T_W ≥ T₀a²kk²/16, where T₀ is the kinetic energy of the uniform 54-electron plane-wave determinant.

The series u(x) = Σ_(j≥1) 2^(−j) sin(2^j x) supplies a direction along which F has no Gateaux derivative.
-/

open Real

namespace AlgebraicStepsInBoundingTheLieb

/-- For positive a and kk, the coordinate map x ↦ x − (a/kk) cos(kk·x) has derivative 1 + a sin(kk·x), the ratio of the modulated to the uniform density. -/
theorem coordinate_map_derivative_eq_density_ratio (x kk a : ℝ) (hkk : 0 < kk) (ha : 0 < a) :
    deriv (fun x ↦ x - a / kk * cos (kk * x)) x = 1 + a * sin (kk * x) := by
  have hder : HasDerivAt (fun x ↦ x - a / kk * cos (kk * x)) _ x :=
    (hasDerivAt_id' _).fun_sub (((hasDerivAt_id' _).const_mul kk).cos.const_mul (a / kk))
  rw [hder.deriv]
  field_simp
  ring

/-- For positive a and kk, the factor 2a + a² of the error bound, divided by the factor a²kk²/16 of the lower bound on T_W, equals 16(2 + a)/(a·kk²). -/
theorem error_factor_div_weizsaecker_factor (kk a : ℝ) (hkk : 0 < kk) (ha : 0 < a) :
    (2 * a + a ^ 2) / (a ^ 2 * kk ^ 2 / 16) = 16 * (2 + a) / (a * kk ^ 2) := by
  field_simp

/-- The sum of the third and fourth terms of the series u at x equals one quarter of the sum of its first two terms at 4x. -/
theorem third_and_fourth_terms_eq_rescaled_first_two (x : ℝ) :
    sin (8 * x) / 8 + sin (16 * x) / 16 = (sin (2 * (4 * x)) / 2 + sin (4 * (4 * x)) / 4) / 4 := by
  ring

end AlgebraicStepsInBoundingTheLieb
